import Mathlib

/-!
# Temperature span of an electrocaloric cooler with imperfect heat switches

An electrocaloric capacitor of uniform temperature and constant heat capacity C is joined by switches to reservoirs at tc and th = tc + dl. Switching the field on or off shifts its temperature by ±ds. With the field on, the hot switch has conductance kon and the cold one koff; with it off, they are exchanged. Each half cycle lasts τ, with elapsed fraction u. Define ks = kon + koff, eta = (kon − koff)/ks, rs = kon/koff, x = ks·τ/C and gs = tanh(x/2)/(x/2). The field-on and field-off temperatures Ton and Toff relax towards t1 and t2 with amplitude amp. The span at zero cooling power, gs·eta·ds/(1 − eta² + gs·eta²), is taken as given. The last theorem instead concerns a reversible element cycled so fast that it stays at temperature lam·tl (field on) or tl (field off).
-/

open Real

namespace TemperatureSpanOfAnElectrocaloricCooler

/-- The switch contrast eta equals (rs − 1)/(rs + 1), where rs is the ratio of on to off conductance. -/
theorem switch_contrast_from_conductance_ratio (kon koff ks eta rs : ℝ) (hkon : 0 < kon) (hkoff : 0 < koff) (eks : ks = kon + koff)
    (eeta : eta = (kon - koff) / ks) (ers : rs = kon / koff) :
    eta = (rs - 1) / (rs + 1) := by
  subst ers eeta eks
  field_simp

/-- The temperatures t1 = tc + kon·dl/ks and t2 = tc + koff·dl/ks, towards which the capacitor relaxes with the field on and off, differ by eta times the span dl. -/
theorem relaxation_targets_differ_by_contrast_times_span (kon koff dl tc ks eta t1 t2 : ℝ) (hkon : 0 < kon) (hkoff : 0 < koff) (hdl : 0 < dl)
    (htc : 0 < tc) (eks : ks = kon + koff) (eeta : eta = (kon - koff) / ks)
    (et1 : t1 = tc + kon * dl / ks) (et2 : t2 = tc + koff * dl / ks) :
    t1 - t2 = eta * dl := by
  subst et2 et1 eeta eks
  ring

/-- The field-on temperature Ton = t1 + amp·exp(−x·u) satisfies the heat balance: ks/x = C/τ times its derivative with respect to u equals the heat inflow from the hot reservoir through kon plus that from the cold reservoir through koff. -/
theorem field_on_temperature_satisfies_heat_balance (kon koff ds dl tc x u ks eta amp t1 Ton th : ℝ) (hkon : 0 < kon) (hkoff : 0 < koff)
    (hds : 0 < ds) (hdl : 0 < dl) (htc : 0 < tc) (hx : 0 < x) (hu : 0 < u)
    (eks : ks = kon + koff) (eeta : eta = (kon - koff) / ks)
    (eamp : amp = (ds - eta * dl) / (1 + exp (-x))) (et1 : t1 = tc + kon * dl / ks)
    (eTon : Ton = t1 + amp * exp ((-x) * u)) (eth : th = tc + dl) :
    ks / x * deriv (fun u ↦ tc + kon * dl / (kon + koff) + (ds - (kon - koff) / (kon + koff) * dl) / (1 + exp (-x)) * exp ((-x) * u)) u = kon * (th - Ton) + koff * (tc - Ton) := by
  subst eth eTon et1 eamp eeta eks
  have hder : HasDerivAt (fun u ↦ tc + kon * dl / (kon + koff) + (ds - (kon - koff) / (kon + koff) * dl) / (1 + exp (-x)) * exp ((-x) * u)) _ u :=
    (((hasDerivAt_id' _).const_mul (-x)).exp.const_mul ((ds - (kon - koff) / (kon + koff) * dl) / (1 + exp (-x)))).const_add (tc + kon * dl / (kon + koff))
  rw [hder.deriv]
  field_simp
  ring

/-- The field-off temperature Toff = t2 − amp·exp(−x·u) satisfies the heat balance: ks/x = C/τ times its derivative with respect to u equals the heat inflow from the hot reservoir through koff plus that from the cold reservoir through kon. -/
theorem field_off_temperature_satisfies_heat_balance (kon koff ds dl tc x u ks eta amp t2 Toff th : ℝ) (hkon : 0 < kon) (hkoff : 0 < koff)
    (hds : 0 < ds) (hdl : 0 < dl) (htc : 0 < tc) (hx : 0 < x) (hu : 0 < u)
    (eks : ks = kon + koff) (eeta : eta = (kon - koff) / ks)
    (eamp : amp = (ds - eta * dl) / (1 + exp (-x))) (et2 : t2 = tc + koff * dl / ks)
    (eToff : Toff = t2 - amp * exp ((-x) * u)) (eth : th = tc + dl) :
    ks / x * deriv (fun u ↦ tc + koff * dl / (kon + koff) - (ds - (kon - koff) / (kon + koff) * dl) / (1 + exp (-x)) * exp ((-x) * u)) u = koff * (th - Toff) + kon * (tc - Toff) := by
  subst eth eToff et2 eamp eeta eks
  have hder : HasDerivAt (fun u ↦ tc + koff * dl / (kon + koff) - (ds - (kon - koff) / (kon + koff) * dl) / (1 + exp (-x)) * exp ((-x) * u)) _ u :=
    (((hasDerivAt_id' _).const_mul (-x)).exp.const_mul ((ds - (kon - koff) / (kon + koff) * dl) / (1 + exp (-x)))).const_sub (tc + koff * dl / (kon + koff))
  rw [hder.deriv]
  field_simp
  ring

/-- The denominator 1 − eta² + gs·eta² of the zero-power span, minus the frequency factor gs, equals (1 − gs)(1 − eta²). -/
theorem span_denominator_minus_frequency_factor (kon koff gs ks eta : ℝ) (hkon : 0 < kon) (hkoff : 0 < koff) (hgs : 0 < gs)
    (eks : ks = kon + koff) (eeta : eta = (kon - koff) / ks) :
    1 - eta ^ 2 + gs * eta ^ 2 - gs = (1 - gs) * (1 - eta ^ 2) := by
  subst eeta eks
  ring

/-- With gs set to its fast-cycling value 1, the expression for the zero-power span equals ds·(rs − 1)/(rs + 1). -/
theorem zero_power_span_at_unit_frequency_factor (kon koff ds rs : ℝ) (hkon : 0 < kon) (hkoff : 0 < koff) (hds : 0 < ds)
    (hne : 1 - ((kon - koff) / (kon + koff)) ^ 2 + 1 * ((kon - koff) / (kon + koff)) ^ 2 ≠ 0)
    (ers : rs = kon / koff) :
    1 * ((kon - koff) / (kon + koff)) * ds / (1 - ((kon - koff) / (kon + koff)) ^ 2 + 1 * ((kon - koff) / (kon + koff)) ^ 2) = ds * (rs - 1) / (rs + 1) := by
  subst ers
  field_simp
  ring

/-- For tl = (t2 + t1/lam)/2, the net heat inflow at temperature lam·tl with the field on, divided by lam, equals the net heat outflow at tl with the field off. This is the entropy balance of the reversible element over a cycle. -/
theorem reversible_element_satisfies_entropy_balance (kon koff dl tc lam th ks t1 t2 tl : ℝ) (hkon : 0 < kon) (hkoff : 0 < koff)
    (hdl : 0 < dl) (htc : 0 < tc) (hlam : 0 < lam) (eth : th = tc + dl)
    (eks : ks = kon + koff) (et1 : t1 = tc + kon * dl / ks) (et2 : t2 = tc + koff * dl / ks)
    (etl : tl = (t2 + t1 / lam) / 2) :
    (kon * (th - lam * tl) + koff * (tc - lam * tl)) / lam = -(koff * (th - tl) + kon * (tc - tl)) := by
  subst etl et2 et1 eks eth
  field_simp
  ring

end TemperatureSpanOfAnElectrocaloricCooler
